import Mathlib

/-!
# Kane–Mele graphene: two algebraic steps toward the band gap

In the Kane–Mele model, independent electrons move on a honeycomb lattice with hopping t > 0, spin–orbit coupling λ and sublattice potential Δ. For spin s = ±1 the band energies are ±|d|, where

|d|²/t² = |f|² + (Δ/t + 2sλg/t)²,
f = 1 + exp(iθ₁) + exp(iθ₂),
g = sin θ₁ + sin(θ₂ − θ₁) − sin θ₂.

Here θ₁ = k·a₁ and θ₂ = k·a₂, with wavevector k and lattice vectors a₁, a₂. With r = |f|, the relation 4g² = 27 − 18r² − r⁴ + 8 Re[f³ exp(−iθ₁ − iθ₂)] gives the lower bound 4g² ≥ 27 − 18r² − r⁴ − 8r³, which is taken as given.

In the theorems, rr is r, Lm is sλ/t and Dl is Δ/t.
-/

open Real

namespace KaneMeleGrapheneTwoAlgebraicSteps

/-- For r = |f| > 0, the lower bound 27 − 18r² − r⁴ − 8r³ on 4g² minus 27(1 − r²) equals r²(1 − r)(9 + r). -/
theorem spin_orbit_bound_difference_factorizes (rr : ℝ) (hrr : 0 < rr) :
    27 - 18 * rr ^ 2 - rr ^ 4 - 8 * rr ^ 3 - 27 * (1 - rr ^ 2) = rr ^ 2 * (1 - rr) * (9 + rr) := by
  ring

/-- At θ₁ = θ₂ = π, the squared band energy in units of t² is |d|²/t² = 1 + (Δ/t)², whatever the spin–orbit coupling. -/
theorem squared_band_energy_at_theta_pi_pi (Lm Dl : ℝ) :
    (1 + cos π + cos π) ^ 2 + (sin π + sin π) ^ 2 + (Dl + 2 * Lm * (sin π + sin (π - π) - sin π)) ^ 2 = 1 + Dl ^ 2 := by
  norm_num

end KaneMeleGrapheneTwoAlgebraicSteps
